import Mathlib

/-!
# Coverage and growth per cycle in atomic layer deposition with a parasitic channel

In a model of atomic layer deposition, a zirconium amide reaches a wafer with constant flux J during a dose of duration tt. Each cycle starts with n_s empty sites per unit area. An incident molecule chemisorbs irreversibly with probability s₀(1 − θ), where the coverage θ is the occupied fraction of sites. In parallel, it decomposes with constant probability s_p, depositing its zirconium without blocking or creating sites. Each deposited zirconium atom yields an oxide volume v.

The saturation time constant is ta = n_s/(s₀J). The ideal growth per cycle, the thickness from a saturated surface without decomposition, is G0 = v·n_s. The parasitic growth rate, in thickness per unit dose time, is rr = v·s_p·J. The coverage is then θ = 1 − exp(−tt/ta), and the growth per cycle is G = G0·θ + rr·tt. Derivatives are taken with respect to tt.
-/

open Real

namespace CoverageAndGrowthPerCycleIn

/-- For positive dose time tt and time constant ta, the coverage θ = 1 − exp(−tt/ta) satisfies the site balance dθ/dtt = (1 − θ)/ta. -/
theorem coverage_satisfies_site_balance (tt ta : ℝ) (htt : 0 < tt) (hta : 0 < ta) :
    deriv (fun tt ↦ 1 - exp ((-tt) / ta)) tt = (1 - (1 - exp ((-tt) / ta))) / ta := by
  have hder : HasDerivAt (fun tt ↦ 1 - exp ((-tt) / ta)) _ tt :=
    ((hasDerivAt_id' _).fun_neg.div_const ta).exp.const_sub 1
  rw [hder.deriv]
  ring

/-- For positive tt, ta, G0 and rr, the slope of the growth per cycle G = G0·(1 − exp(−tt/ta)) + rr·tt with respect to the dose time is the parasitic rate rr plus the chemisorption growth rate (G0/ta)·exp(−tt/ta). -/
theorem growth_per_cycle_slope_eq_parasitic_plus_chemisorption_rate (tt ta G0 rr : ℝ) (htt : 0 < tt) (hta : 0 < ta) (hG0 : 0 < G0) (hrr : 0 < rr) :
    deriv (fun tt ↦ G0 * (1 - exp ((-tt) / ta)) + rr * tt) tt = rr + G0 / ta * exp ((-tt) / ta) := by
  have hder : HasDerivAt (fun tt ↦ G0 * (1 - exp ((-tt) / ta)) + rr * tt) _ tt :=
    ((((hasDerivAt_id' _).fun_neg.div_const ta).exp.const_sub 1).const_mul G0).fun_add ((hasDerivAt_id' _).const_mul rr)
  rw [hder.deriv]
  ring

end CoverageAndGrowthPerCycleIn
